import Mathlib

/-!
# Sticky spheres: third virial coefficient and zero-wavevector structure factor

Dispersed spheres of diameter σ and volume v = πσ³/6 have a hard core and a narrow attractive well u(x), with x = r/σ and β = 1/(kT). The well's moments are mₙ = ∫(exp(−βu)−1)xⁿdx over the well, and tau is Baxter's parameter τ = 1/(12m₂). The reduced third virial coefficient is taken as given:

B₃/v² = 10 − 12(16m₂−12m₃+m₅) + 144(m₁²−2m₁m₃+2m₂²) − 96m₁³.

In the sticky limit (vanishing well width at fixed τ), every moment tends to 1/(12τ).

With the virial series cut after B₃, the osmotic pressure Π obeys βΠv = p(1+q2·p+q3·p²), where p is the volume fraction, q2 = B₂/v and q3 = B₃/v². By the compressibility theorem, also taken as given, the derivative of βΠv with respect to p at fixed temperature is 1/S(0), the inverse structure factor at zero wavevector.
-/

open Real

namespace StickySpheresThirdVirialCoefficientAnd

/-- For τ > 0, setting the moments m₁, m₂, m₃ and m₅ to their sticky value 1/(12τ) in the expression for B₃/v² gives 10 − 5/τ + 1/τ² − 1/(18τ³). -/
theorem third_virial_coefficient_at_sticky_moments (tau : ℝ) (htau : 0 < tau) :
    10 - 12 * (16 * (1 / (12 * tau)) - 12 * (1 / (12 * tau)) + 1 / (12 * tau)) + 144 * ((1 / (12 * tau)) ^ 2 - 2 * (1 / (12 * tau)) ^ 2 + 2 * (1 / (12 * tau)) ^ 2) - 96 * (1 / (12 * tau)) ^ 3 = 10 - 5 / tau + 1 / tau ^ 2 - 1 / (18 * tau ^ 3) := by
  ring

/-- For positive p, q2 and q3, the reduced osmotic pressure p(1 + q2·p + q3·p²) has derivative 1 + 2·q2·p + 3·q3·p² with respect to the volume fraction p. This is the expression for 1/S(0) with the virial series cut after B₃. -/
theorem derivative_of_truncated_virial_pressure (p q2 q3 : ℝ) (hp : 0 < p) (hq2 : 0 < q2) (hq3 : 0 < q3) :
    deriv (fun p ↦ p * (1 + q2 * p + q3 * p ^ 2)) p = 1 + 2 * q2 * p + 3 * q3 * p ^ 2 := by
  have hder : HasDerivAt (fun p ↦ p * (1 + q2 * p + q3 * p ^ 2)) _ p :=
    (hasDerivAt_id' _).fun_mul ((((hasDerivAt_id' _).const_mul q2).const_add 1).fun_add (((hasDerivAt_id' _).fun_pow 2).const_mul q3))
  rw [hder.deriv]
  ring

end StickySpheresThirdVirialCoefficientAnd
